import Mathlib

/-!
# Algebraic steps for Born radii: descreening by a neighbouring sphere and a spherical cavity in a conductor

A point charge q lies in a cavity in a uniform solvent. Its effective Born radius is inversely proportional to its solvation free energy.

In the first setting, a neighbouring sphere of radius ss, centred at distance dd > ss from the charge, displaces solvent. This descreening is modelled by integrating r⁻⁴ or r⁻⁶ over the neighbour, where r is the distance from the charge. For dd − ss ≤ r ≤ dd + ss, the sphere of radius r about the charge meets the neighbour in a cap with half-angle cosine (r² + dd² − ss²)/(2·r·dd).

In the second setting, the charge lies at distance p from the centre of a spherical cavity of radius Ac > p in a conductor. Its image charge −q·Ac/p lies on the same ray, Ac²/p from the centre; mu is the cosine of a wall point's angle from that ray, seen from the centre.
-/

open Real

namespace AlgebraicStepsForBornRadiiDescreening

/-- The area 2πr²(1 − cos θ₀) of the cap with cos θ₀ = (r² + dd² − ss²)/(2·r·dd) equals πr(−(dd² − ss²) + 2·dd·r − r²)/dd. -/
theorem cap_area_as_cubic_in_radius (r ss dd : ℝ) (hr : 0 < r) (hss : 0 < ss) (hdd : 0 < dd) :
    2 * π * r ^ 2 * (1 - (r ^ 2 + dd ^ 2 - ss ^ 2) / (2 * r * dd)) = π * r * ((-(dd ^ 2 - ss ^ 2)) + 2 * dd * r - r ^ 2) / dd := by
  field_simp
  ring

/-- The reciprocals of the nearest and farthest distances from the charge to the neighbour, dd − ss and dd + ss, differ by 2·ss/(dd² − ss²). -/
theorem near_far_inverse_distance_difference (ss dd : ℝ) (hss : 0 < ss) (hdd : 0 < dd) (hne : dd - ss ≠ 0)
    (hne1 : dd ^ 2 - ss ^ 2 ≠ 0) :
    1 / (dd - ss) - 1 / (dd + ss) = 2 * ss / (dd ^ 2 - ss ^ 2) := by
  field_simp
  ring

/-- The inverse squares of the nearest and farthest distances from the charge to the neighbour differ by 4·dd·ss/(dd² − ss²)². -/
theorem near_far_inverse_square_difference (ss dd : ℝ) (hss : 0 < ss) (hdd : 0 < dd) (hne : (dd - ss) ^ 2 ≠ 0)
    (hne1 : (dd ^ 2 - ss ^ 2) ^ 2 ≠ 0) :
    1 / (dd - ss) ^ 2 - 1 / (dd + ss) ^ 2 = 4 * dd * ss / (dd ^ 2 - ss ^ 2) ^ 2 := by
  grind

/-- The inverse cubes of the nearest and farthest distances from the charge to the neighbour differ by 2·ss·(3·dd² + ss²)/(dd² − ss²)³. -/
theorem near_far_inverse_cube_difference (ss dd : ℝ) (hss : 0 < ss) (hdd : 0 < dd) (hne : (dd - ss) ^ 3 ≠ 0)
    (hne1 : (dd ^ 2 - ss ^ 2) ^ 3 ≠ 0) :
    1 / (dd - ss) ^ 3 - 1 / (dd + ss) ^ 3 = 2 * ss * (3 * dd ^ 2 + ss ^ 2) / (dd ^ 2 - ss ^ 2) ^ 3 := by
  grind

/-- The inverse fourth powers of the nearest and farthest distances from the charge to the neighbour differ by 8·dd·ss·(dd² + ss²)/(dd² − ss²)⁴. -/
theorem near_far_inverse_fourth_power_difference (ss dd : ℝ) (hss : 0 < ss) (hdd : 0 < dd) (hne : (dd - ss) ^ 4 ≠ 0)
    (hne1 : (dd ^ 2 - ss ^ 2) ^ 4 ≠ 0) :
    1 / (dd - ss) ^ 4 - 1 / (dd + ss) ^ 4 = 8 * dd * ss * (dd ^ 2 + ss ^ 2) / (dd ^ 2 - ss ^ 2) ^ 4 := by
  grind

/-- The squared distance from a point of the cavity wall to the image is (Ac/p)² times its squared distance to the charge, both written by the law of cosines. -/
theorem wall_squared_distances_to_image_and_charge_proportional (Ac p mu : ℝ) (hAc : 0 < Ac) (hp : 0 < p) :
    Ac ^ 2 + (Ac ^ 2 / p) ^ 2 - 2 * Ac * (Ac ^ 2 / p) * mu = (Ac / p) ^ 2 * (Ac ^ 2 + p ^ 2 - 2 * Ac * p * mu) := by
  field_simp
  ring

/-- The ratio Ac/p of the magnitudes of image and charge, divided by their separation Ac²/p − p, equals the reciprocal of Ac − p²/Ac, the expression for the Born radius in the spherical cavity. -/
theorem image_charge_ratio_over_image_distance (Ac p : ℝ) (hAc : 0 < Ac) (hp : 0 < p) (hne : Ac ^ 2 / p - p ≠ 0)
    (hne1 : Ac - p ^ 2 / Ac ≠ 0) :
    Ac / p / (Ac ^ 2 / p - p) = 1 / (Ac - p ^ 2 / Ac) := by
  field_simp

end AlgebraicStepsForBornRadiiDescreening
